import Mathlib

/-!
# Coupled plasmon–phonon modes in a polar semiconductor: dielectric function, field energy and decay polynomial

An isotropic n-type polar semiconductor has one polar phonon branch without lattice damping, and free electrons with friction. Motion is longitudinal, at long wavelength.

w is the angular frequency and wT the transverse phonon frequency. Z is the lattice polarisation per unit of Q, the relative sublattice displacement times the square root of the reduced-mass density. vac is the vacuum permittivity, chi the bound-electron susceptibility and ei = 1 + chi the high-frequency dielectric constant. Ps is the polarisation of lattice and free electrons together, without the bound electrons. wp is the plasma frequency screened by ei, and d = Z²/(vac·ei) is the squared longitudinal minus the squared transverse phonon frequency. gam is the electron friction rate: the friction force per electron is −gam times mass times velocity.

All these quantities are taken positive, and w differs from wT.
-/

open Real

namespace CoupledPlasmonPhononModesInA

/-- The dielectric function without free electrons, ei + Z²/(vac·(wT² − w²)), equals ei·(wL² − w²)/(wT² − w²). Here wL² = wT² + Z²/(vac·ei) is the squared longitudinal phonon frequency. -/
theorem lattice_dielectric_function_eq_longitudinal_transverse_form (w wT Z vac ei : ℝ) (hw : 0 < w) (hwT : 0 < wT) (hZ : 0 < Z) (hvac : 0 < vac)
    (hei : 0 < ei) (hne : vac * (wT ^ 2 - w ^ 2) ≠ 0) (hne1 : wT ^ 2 - w ^ 2 ≠ 0) :
    ei + Z ^ 2 / (vac * (wT ^ 2 - w ^ 2)) = ei * (wT ^ 2 + Z ^ 2 / (vac * ei) - w ^ 2) / (wT ^ 2 - w ^ 2) := by
  field_simp
  ring

/-- When the bound-electron polarisation is −chi·Ps/(1 + chi), the field energy plus the elastic energy of the bound electrons, per volume, equals Ps²/(2·vac·(1 + chi)). -/
theorem electrostatic_energy_at_screening_polarisation (vac Ps chi : ℝ) (hvac : 0 < vac) (hPs : 0 < Ps) (hchi : 0 < chi) :
    (Ps + (-chi) * Ps / (1 + chi)) ^ 2 / (2 * vac) + ((-chi) * Ps / (1 + chi)) ^ 2 / (2 * vac * chi) = Ps ^ 2 / (2 * vac * (1 + chi)) := by
  field_simp
  ring

/-- The mode polynomial for amplitudes varying as exp(−κt), (κ² + wT² + d)·(κ² − gam·κ + wp²) − wp²·d, has the value wp²·(wT² + gam²) at κ = gam. -/
theorem decay_polynomial_at_friction_rate (wT wp d gam : ℝ) (hwT : 0 < wT) (hwp : 0 < wp) (hd : 0 < d) (hgam : 0 < gam) :
    (gam ^ 2 + (wT ^ 2 + d)) * (gam ^ 2 - gam * gam + wp ^ 2) - wp ^ 2 * d = wp ^ 2 * (wT ^ 2 + gam ^ 2) := by
  ring

end CoupledPlasmonPhononModesInA
